import Mathlib

/-!
# Switching energy of a ring modulator with multilevel drive

A ring modulator is modelled as a constant capacitance Cx charged through a resistance Rx by an ideal source stepping between Mx equally spaced levels, drawn independently with equal probability. The lowest level is U0, the spacing is Dx, level number n1 is U0+n1·Dx, and the swing is V=(Mx−1)·Dx. At time t=0 the source steps to ux while the capacitor holds vx. The settling residue ax=exp(−T/(Rx·Cx)) is the fraction of a step left after one symbol period T. The levels have variance σ², and the end-of-symbol capacitor voltage has stationary variance s². Two full-settling results are taken as given: the mean heat per symbol in Rx is Cx·σ² = Cx·V²(Mx+1)/(12(Mx−1)), and a driver with dissipative pass elements between ground (U0=0) and one rail at V draws on average Cx·V²(Mx+1)/(6Mx) per symbol.
-/

open Real

namespace SwitchingEnergyOfARingModulator

/-- For t > 0, the capacitor voltage v(t) = ux + (vx − ux)·exp(−t/(Rx·Cx)) satisfies Kirchhoff's voltage law Rx·Cx·dv/dt + v = ux. -/
theorem step_response_satisfies_rc_equation (t Cx Rx ux vx : ℝ) (ht : 0 < t) (hCx : 0 < Cx) (hRx : 0 < Rx) :
    Rx * Cx * deriv (fun t ↦ ux + (vx - ux) * exp ((-t) / (Rx * Cx))) t + ux + (vx - ux) * exp ((-t) / (Rx * Cx)) = ux := by
  have hder : HasDerivAt (fun t ↦ ux + (vx - ux) * exp ((-t) / (Rx * Cx))) _ t :=
    (((hasDerivAt_id' _).fun_neg.div_const (Rx * Cx)).exp.const_mul (vx - ux)).const_add ux
  rw [hder.deriv]
  field_simp
  ring

/-- For this capacitor voltage and t > 0, the current Cx·dv/dt equals (ux − vx)·exp(−t/(Rx·Cx))/Rx. -/
theorem charging_current_after_step (t Cx Rx ux vx : ℝ) (ht : 0 < t) (hCx : 0 < Cx) (hRx : 0 < Rx) :
    Cx * deriv (fun t ↦ ux + (vx - ux) * exp ((-t) / (Rx * Cx))) t = (ux - vx) * exp ((-t) / (Rx * Cx)) / Rx := by
  have hder : HasDerivAt (fun t ↦ ux + (vx - ux) * exp ((-t) / (Rx * Cx))) _ t :=
    (((hasDerivAt_id' _).fun_neg.div_const (Rx * Cx)).exp.const_mul (vx - ux)).const_add ux
  rw [hder.deriv]
  field_simp
  ring

/-- In a fully settled step from vx to ux, the source work Cx·ux·(ux − vx) minus the change in stored energy Cx·(ux² − vx²)/2 equals Cx·(ux − vx)²/2. -/
theorem source_work_minus_stored_energy_change (Cx ux vx : ℝ) (hCx : 0 < Cx) :
    Cx * ux * (ux - vx) - Cx * (ux ^ 2 - vx ^ 2) / 2 = Cx * (ux - vx) ^ 2 / 2 := by
  ring

/-- The value (1 − ax)/(1 + ax) for the variance ratio s²/σ² satisfies the stationarity equation s²/σ² = ax²·s²/σ² + (1 − ax)². -/
theorem variance_ratio_satisfies_stationarity_equation (ax : ℝ) (hax : 0 < ax) :
    ax ^ 2 * (1 - ax) / (1 + ax) + (1 - ax) ^ 2 = (1 - ax) / (1 + ax) := by
  field_simp
  ring

/-- The mean heat per symbol at finite period in units of Cx·σ², written as (1 − ax²)(1 + s²/σ²)/2 with s²/σ² = (1 − ax)/(1 + ax), simplifies to 1 − ax. -/
theorem finite_period_heat_factor_eq_one_sub_residue (ax : ℝ) (hax : 0 < ax) :
    (1 - ax ^ 2) * (1 + (1 - ax) / (1 + ax)) / 2 = 1 - ax := by
  field_simp
  ring

/-- The end-of-symbol voltage for level n1 + 1 approached from the lowest level, minus that for level n1 approached from the highest level, equals Dx·(1 − Mx·ax). -/
theorem worst_case_gap_between_neighbouring_levels (Dx U0 ax Mx n1 : ℝ) (hDx : 0 < Dx) (hax : 0 < ax) (hMx : 0 < Mx) (hn1 : 0 < n1) :
    (1 - ax) * (U0 + (n1 + 1) * Dx) + ax * U0 - ((1 - ax) * (U0 + n1 * Dx) + ax * (U0 + (Mx - 1) * Dx)) = Dx * (1 - Mx * ax) := by
  ring

/-- For Mx ≠ 1, the single-rail energy coefficient (Mx + 1)/(6Mx) divided by the resistive heat coefficient (Mx + 1)/(12(Mx − 1)) equals 2(Mx − 1)/Mx. -/
theorem ratio_of_rail_energy_to_resistive_heat (Mx : ℝ) (hMx : 0 < Mx) (hne : (Mx + 1) / (12 * (Mx - 1)) ≠ 0) (hne1 : 12 * (Mx - 1) ≠ 0) :
    (Mx + 1) / (6 * Mx) / ((Mx + 1) / (12 * (Mx - 1))) = 2 * (Mx - 1) / Mx := by
  field_simp
  ring

end SwitchingEnergyOfARingModulator
